import Mathlib

/-!
# Cubic stiffness constants about an isotropic reference, for a bent Si(001) bar

A cubic crystal bar with a (001) surface, such as silicon, is bent along x = [110] under uniaxial stress. Its stiffness constants C₁₁, C₁₂, C₄₄ have anisotropy H = 2C₄₄ − C₁₁ + C₁₂. They are written about an isotropic reference solid with the Voigt-averaged Lamé constants λ = C₁₂ − H/5 and μ = C₄₄ − H/5.

Stiffnesses are in units of μ: sy = λ/μ (assumed positive), t = H/μ, s11 = C₁₁/μ, s12 = C₁₂/μ, s44 = C₄₄/μ, and sL = Cₓ/μ, where Cₓ = (C₁₁ + C₁₂)/2 + C₄₄ is the longitudinal stiffness along [110]. The reference Poisson ratio is vs = ν = λ/[2(λ + μ)].

With y along [−110], the bar's geometry factor G = (ε_xx − ε_yy)/ε_xx is taken from Hooke's law as 2/(1 + R), where R = 2C₄₄C₁₁/[(C₁₁ − C₁₂)(C₁₁ + 2C₁₂)].
-/

open Real

namespace CubicStiffnessConstantsAboutAnIsotropic

/-- At zero anisotropy, and with nonzero denominators, the geometry factor G = 2/(1 + R) equals 1 + ν. -/
theorem geometry_factor_eq_one_add_poisson_ratio_at_zero_anisotropy (sy vs : ℝ) (hsy : 0 < sy)
    (hne : 1 + 2 * (1 + 0 / 5) * (sy + 2 - 2 * 0 / 5) / ((sy + 2 - 2 * 0 / 5 - (sy + 0 / 5)) * (sy + 2 - 2 * 0 / 5 + 2 * (sy + 0 / 5))) ≠ 0)
    (hne1 : (sy + 2 - 2 * 0 / 5 - (sy + 0 / 5)) * (sy + 2 - 2 * 0 / 5 + 2 * (sy + 0 / 5)) ≠ 0)
    (evs : vs = sy / (2 * (1 + sy))) :
    2 / (1 + 2 * (1 + 0 / 5) * (sy + 2 - 2 * 0 / 5) / ((sy + 2 - 2 * 0 / 5 - (sy + 0 / 5)) * (sy + 2 - 2 * 0 / 5 + 2 * (sy + 0 / 5)))) = 1 + vs := by
  subst evs
  grind

/-- With C₁₁ = λ + 2μ − 2H/5, C₁₂ = λ + H/5 and C₄₄ = μ + H/5, the longitudinal stiffness along [110] is Cₓ = λ + 2μ + H/10, here in units of μ. -/
theorem longitudinal_stiffness_along_110_in_voigt_constants (sy t s11 s12 s44 sL : ℝ) (hsy : 0 < sy) (es11 : s11 = sy + 2 - 2 * t / 5)
    (es12 : s12 = sy + t / 5) (es44 : s44 = 1 + t / 5) (esL : sL = (s11 + s12) / 2 + s44) :
    sL = sy + 2 + t / 10 := by
  subst esL es44 es12 es11
  ring

end CubicStiffnessConstantsAboutAnIsotropic
